import Mathlib

/-!
# Classical Poisson brackets: cubic monomials, and an electron in a uniform magnetic field

All variables are real and commute. The Poisson bracket {f, g} is the sum, over coordinate–momentum pairs (x, p), of ∂f/∂x·∂g/∂p − ∂f/∂p·∂g/∂x. In the first theorem, x and p are one such pair.

The other two concern an electron of charge −e in the xy plane, in a uniform field B > 0 along +z, with vector potential (−By/2, Bx/2) in SI units. Here x and y are its coordinates, px and py its canonical momenta, and w = eB. The kinetic momenta are π_x = px − w·y/2 and π_y = py + w·x/2. The guiding-centre coordinates are X = x − π_y/w and Y = y + π_x/w.

The brackets are written out term by term. Products of vanishing partial derivatives are omitted in the first theorem and entered as 0 * 0 in the others.
-/

open Real

namespace ClassicalPoissonBracketsCubicMonomialsAnd

/-- For positive x and p, one ninth of the Poisson bracket {x³, p³}, written as the derivative of x³ with respect to x times that of p³ with respect to p, equals x²p². -/
theorem ninth_of_poisson_bracket_of_cubes (x p : ℝ) (hx : 0 < x) (hp : 0 < p) :
    deriv (fun x ↦ x ^ 3) x * deriv (fun p ↦ p ^ 3) p / 9 = x ^ 2 * p ^ 2 := by
  have hder1 : HasDerivAt (fun x ↦ x ^ 3) _ x :=
    (hasDerivAt_id' _).fun_pow 3
  have hder2 : HasDerivAt (fun p ↦ p ^ 3) _ p :=
    (hasDerivAt_id' _).fun_pow 3
  rw [hder1.deriv, hder2.deriv]
  ring

/-- For positive x, y and w, the Poisson bracket {π_x, π_y} of the electron's kinetic momenta equals −w, that is −eB. -/
theorem poisson_bracket_of_kinetic_momenta (x y w px py : ℝ) (hx : 0 < x) (hy : 0 < y) (hw : 0 < w) :
    0 * 0 - deriv (fun px ↦ px - w * y / 2) px * deriv (fun x ↦ py + w * x / 2) x + deriv (fun y ↦ px - w * y / 2) y * deriv (fun py ↦ py + w * x / 2) py - 0 * 0 = -w := by
  have hder1 : HasDerivAt (fun px ↦ px - w * y / 2) _ px :=
    (hasDerivAt_id' _).sub_const (w * y / 2)
  have hder2 : HasDerivAt (fun x ↦ py + w * x / 2) _ x :=
    (((hasDerivAt_id' _).const_mul w).div_const 2).const_add py
  have hder3 : HasDerivAt (fun y ↦ px - w * y / 2) _ y :=
    (((hasDerivAt_id' _).const_mul w).div_const 2).const_sub px
  have hder4 : HasDerivAt (fun py ↦ py + w * x / 2) _ py :=
    (hasDerivAt_id' _).add_const (w * x / 2)
  rw [hder1.deriv, hder2.deriv, hder3.deriv, hder4.deriv]
  ring

/-- For positive x, y and w, the Poisson bracket {X, Y} of the guiding-centre coordinates equals 1/w, that is 1/(eB). -/
theorem poisson_bracket_of_guiding_centre_coordinates (x y w px py : ℝ) (hx : 0 < x) (hy : 0 < y) (hw : 0 < w) :
    deriv (fun x ↦ x - (py + w * x / 2) / w) x * deriv (fun px ↦ y + (px - w * y / 2) / w) px - 0 * 0 + 0 * 0 - deriv (fun py ↦ x - (py + w * x / 2) / w) py * deriv (fun y ↦ y + (px - w * y / 2) / w) y = 1 / w := by
  have hder1 : HasDerivAt (fun x ↦ x - (py + w * x / 2) / w) _ x :=
    (hasDerivAt_id' _).fun_sub (((((hasDerivAt_id' _).const_mul w).div_const 2).const_add py).div_const w)
  have hder2 : HasDerivAt (fun px ↦ y + (px - w * y / 2) / w) _ px :=
    (((hasDerivAt_id' _).sub_const (w * y / 2)).div_const w).const_add y
  have hder3 : HasDerivAt (fun py ↦ x - (py + w * x / 2) / w) _ py :=
    (((hasDerivAt_id' _).add_const (w * x / 2)).div_const w).const_sub x
  have hder4 : HasDerivAt (fun y ↦ y + (px - w * y / 2) / w) _ y :=
    (hasDerivAt_id' _).fun_add (((((hasDerivAt_id' _).const_mul w).div_const 2).const_sub px).div_const w)
  rw [hder1.deriv, hder2.deriv, hder3.deriv, hder4.deriv]
  field_simp
  ring

end ClassicalPoissonBracketsCubicMonomialsAnd
